import Mathlib

/-!
# Frequency-dependent Dirac masses in two model Green functions

Two-band fermions in two dimensions at zero temperature have an inverse Green function of Dirac form, G⁻¹ = iq₀ − q·σ, at imaginary frequency iω (ħ = 1), with Pauli matrices σ. A self-energy replaces the bare Dirac mass m by a function M(ω). The topological Hamiltonian −G⁻¹(ω = 0) has mass M(0).

In the first model, the two orbitals couple with amplitude V to auxiliary orbitals with Hamiltonian gσ_z, giving M(ω) = m − V²g/(ω² + g²).

The second model is constructed to violate the spectral representation. It has q₀ = ω(ω² − g²)/(ω² + g²), which vanishes at ω = 0 and ω = ±g, and M(ω) = m(g² − 3ω²)/(g² + ω²).

These mass functions are taken as given. In the theorems, mm is m, vv is V, and gg is the respective model's energy g. All three are positive.
-/

open Real

namespace FrequencyDependentDiracMassesInTwo

/-- In the model with auxiliary orbitals, the mass M(ω) = m − V²g/(ω² + g²) equals m − V²/g at ω = 0. -/
theorem auxiliary_orbital_mass_at_zero_frequency (gg vv mm : ℝ) (hgg : 0 < gg) (hvv : 0 < vv) (hmm : 0 < mm) (hne : 0 ^ 2 + gg ^ 2 ≠ 0) :
    mm - vv ^ 2 * gg / (0 ^ 2 + gg ^ 2) = mm - vv ^ 2 / gg := by
  field_simp
  ring

/-- In the second model, the mass M(ω) = m(g² − 3ω²)/(g² + ω²) equals −m at ω = g. -/
theorem second_model_mass_at_frequency_g_eq_neg_bare_mass (gg mm : ℝ) (hgg : 0 < gg) (hmm : 0 < mm) :
    mm * (gg ^ 2 - 3 * gg ^ 2) / (gg ^ 2 + gg ^ 2) = -mm := by
  field_simp
  ring

end FrequencyDependentDiracMassesInTwo
